import Mathlib

/-!
# One- versus three-photon interference: modulation depth and branching ratio

A molecule is excited into a continuum by a weak field of frequency ω and its third harmonic. One-photon absorption at 3ω and three-photon absorption at ω interfere, so each product channel's yield varies sinusoidally with the relative phase of the fields.

For one channel, rr = √(P⁽³⁾/P⁽¹⁾), where P⁽³⁾ and P⁽¹⁾ are the separate three-photon and one-photon yields. The yield's modulation depth, (max − min)/(max + min), is κ·2·rr/(1 + rr²), with κ independent of the field amplitudes.

For two channels, ma and mb are their modulation depths and Λ is the phase lag between their yields. For depths strictly between 0 and 1, the largest branching ratio over the relative phase exceeds the smallest by the factor (C + √(C² − 1))², where C = (1 − ma·mb·cos Λ)/√((1 − ma²)(1 − mb²)). The theorems are algebraic identities for these expressions.
-/

open Real

namespace OneVersusThreePhotonInterferenceModulation

/-- For a positive ratio rr of three-photon to one-photon amplitude, the factor 2·rr/(1 + rr²) in the modulation depth falls short of 1 by (1 − rr)²/(1 + rr²). -/
theorem one_sub_depth_factor_eq_square_ratio (rr : ℝ) (hrr : 0 < rr) :
    1 - 2 * rr / (1 + rr ^ 2) = (1 - rr) ^ 2 / (1 + rr ^ 2) := by
  field_simp
  ring

/-- For positive modulation depths ma and mb with (1 − ma²)(1 − mb²) ≠ 0, the expression for C² − 1 at zero phase lag equals the squared difference of the depths divided by (1 − ma²)(1 − mb²). -/
theorem zero_lag_branching_parameter_sq_sub_one (ma mb : ℝ) (hma : 0 < ma) (hmb : 0 < mb) (hne : (1 - ma ^ 2) * (1 - mb ^ 2) ≠ 0) :
    (1 - ma * mb) ^ 2 / ((1 - ma ^ 2) * (1 - mb ^ 2)) - 1 = (ma - mb) ^ 2 / ((1 - ma ^ 2) * (1 - mb ^ 2)) := by
  grind

end OneVersusThreePhotonInterferenceModulation
